import Mathlib

/-!
# Shear stress and bending moment in a via loaded by a polishing pad

A sliding pad loads a protruding via with a normal force N and a friction force mq at the centre of its top. The via is a solid circular, linearly elastic Euler–Bernoulli cantilever clamped at its root, with Young's modulus E and second moment of area I. Its protrusion is hh, zz is the height above the root, and kk = √(N/(EI)). In a section, eta is the distance from the centre in the sliding direction divided by the radius. Shear stress is taken as uniform along each chord of constant eta. A1 is the mean axial stress, B1 the bending stress at the downstream edge of the root, and T1 the largest centre-line shear stress along the via. For normal stress σ and shear stress τ, the squared von Mises stress is σ² + 3τ².
-/

open Real

namespace ShearStressAndBendingMomentIn

/-- In a circular section of unit radius, with I = π/4, take the chord at 0 < eta < 1, of length b = 2√(1 − eta²), and the first moment Q = (2/3)(1 − eta²)^(3/2) of the area beyond it. The shear stress per unit shear force, Q/(I·b), equals 4(1 − eta²)/(3π). -/
theorem shear_stress_per_unit_force_is_parabolic (eta : ℝ) (heta : 0 < eta) (hne : π / 4 * 2 * √(1 - eta ^ 2) ≠ 0) :
    2 / 3 * (√(1 - eta ^ 2)) ^ 3 / (π / 4 * 2 * √(1 - eta ^ 2)) = 4 * (1 - eta ^ 2) / (3 * π) := by
  grind

/-- The expression (A1 + B1)² − (B1² − 3·T1²)(1 − eta²) minus the bound (A1 + B1·eta)² + 3·T1²(1 − eta²)² on the squared von Mises stress equals 2·A1·B1(1 − eta) + 3·T1²·eta²(1 − eta²). -/
theorem difference_of_von_mises_bounds (A1 B1 T1 eta : ℝ) (hA1 : 0 < A1) (hB1 : 0 < B1) (hT1 : 0 < T1) (heta : 0 < eta) :
    (A1 + B1) ^ 2 - (B1 ^ 2 - 3 * T1 ^ 2) * (1 - eta ^ 2) - (A1 + B1 * eta) ^ 2 - 3 * T1 ^ 2 * (1 - eta ^ 2) ^ 2 = 2 * A1 * B1 * (1 - eta) + 3 * T1 ^ 2 * eta ^ 2 * (1 - eta ^ 2) := by
  ring

/-- For cos(kk·hh) ≠ 0, the bending moment of the deflected via, mq·sin(kk(hh − zz))/(kk·cos(kk·hh)), has at the root zz = 0 the derivative −mq with respect to zz, which is minus the friction force. -/
theorem moment_derivative_at_root_eq_neg_friction_force (mq hh kk : ℝ) (hmq : 0 < mq) (hhh : 0 < hh) (hkk : 0 < kk)
    (hne : kk * cos (kk * hh) ≠ 0) :
    deriv (fun zz ↦ mq * sin (kk * (hh - zz)) / (kk * cos (kk * hh))) 0 = -mq := by
  have hder : HasDerivAt (fun zz ↦ mq * sin (kk * (hh - zz)) / (kk * cos (kk * hh))) _ 0 :=
    ((((hasDerivAt_id' _).const_sub hh).const_mul kk).sin.const_mul mq).div_const (kk * cos (kk * hh))
  rw [hder.deriv]
  grind

end ShearStressAndBendingMomentIn
